import Mathlib

/-!
# Etch per cycle in the atomic layer etching of Al₂O₃ by HF and trimethylaluminium

Al₂O₃ is etched by alternating HF and trimethylaluminium (TMA) pulses. In identical, independent columns, HF modifies the top site and TMA removes modified sites, both by first-order kinetics. xs is the HF exposure (time-integrated rate) between TMA pulses, ys the TMA exposure. aS = 1−exp(−xs) is the converted fraction and bS = 1−exp(−ys) the cleared fraction; vS = 1−aS, uS = 1−bS, DS = 1−uS·vS.

Without overlap (no HF during TMA pulses), thS = aS/DS is the periodic modified fraction when a TMA pulse starts, and ES = aS·bS/DS is the etch per cycle in layers. K0S abbreviates vS·bS²/DS².

Overlapping HF is a source of modified sites. Gp = exp(−ys·(sv−tv))/DS is the branch sv > tv of the Green's function giving the modified fraction's response at time sv to a source at time tv, both in units of the TMA pulse length.
-/

open Real

namespace EtchPerCycleInTheAtomic

/-- The denominator DS = 1 − uS·vS equals aS + bS − aS·bS, in terms of the fractions converted by HF and cleared by TMA. -/
theorem denominator_in_converted_and_cleared_fractions (xs ys uS vS DS aS bS : ℝ) (hxs : 0 < xs) (hys : 0 < ys) (euS : uS = exp (-ys))
    (evS : vS = exp (-xs)) (eDS : DS = 1 - uS * vS) (eaS : aS = 1 - exp (-xs))
    (ebS : bS = 1 - exp (-ys)) :
    DS = aS + bS - aS * bS := by
  subst ebS eaS eDS evS euS
  ring

/-- Without overlap, a TMA pulse that leaves the modified fraction uS·thS, followed by an HF dose that converts the fraction aS of the unmodified sites, returns the modified fraction to thS. -/
theorem modified_fraction_is_fixed_point_of_cycle (xs ys aS uS vS DS thS : ℝ) (hxs : 0 < xs) (hys : 0 < ys) (hne : DS ≠ 0)
    (eaS : aS = 1 - exp (-xs)) (euS : uS = exp (-ys)) (evS : vS = exp (-xs))
    (eDS : DS = 1 - uS * vS) (ethS : thS = aS / DS) :
    uS * thS + aS * (1 - uS * thS) = thS := by
  subst ethS eDS evS euS eaS
  field_simp
  ring

/-- The etch per cycle without overlap satisfies 1/ES = 1/aS + 1/bS − 1. -/
theorem reciprocal_etch_per_cycle (xs ys uS vS DS aS bS ES : ℝ) (hxs : 0 < xs) (hys : 0 < ys) (hne : DS ≠ 0)
    (hne1 : ES ≠ 0) (hne2 : aS ≠ 0) (hne3 : bS ≠ 0) (euS : uS = exp (-ys))
    (evS : vS = exp (-xs)) (eDS : DS = 1 - uS * vS) (eaS : aS = 1 - exp (-xs))
    (ebS : bS = 1 - exp (-ys)) (eES : ES = aS * bS / DS) :
    1 / ES = 1 / aS + 1 / bS - 1 := by
  subst eES ebS eaS eDS evS euS
  field_simp
  ring

/-- The derivative of the Green's function branch Gp with respect to the time sv is −ys·Gp. -/
theorem green_function_branch_decays_at_tma_exposure_rate (xs ys sv tv uS vS DS Gp : ℝ) (hxs : 0 < xs) (hys : 0 < ys) (hsv : 0 < sv) (htv : 0 < tv)
    (hne : DS ≠ 0) (hne1 : 1 - exp (-ys) * exp (-xs) ≠ 0) (euS : uS = exp (-ys))
    (evS : vS = exp (-xs)) (eDS : DS = 1 - uS * vS) (eGp : Gp = exp ((-ys) * (sv - tv)) / DS) :
    deriv (fun sv ↦ exp ((-ys) * (sv - tv)) / (1 - exp (-ys) * exp (-xs))) sv = (-ys) * Gp := by
  subst eGp eDS evS euS
  have hder : HasDerivAt (fun sv ↦ exp ((-ys) * (sv - tv)) / (1 - exp (-ys) * exp (-xs))) _ sv :=
    (((hasDerivAt_id' _).sub_const tv).const_mul (-ys)).exp.div_const (1 - exp (-ys) * exp (-xs))
  rw [hder.deriv]
  ring

/-- In the periodic state without overlap, the unmodified fraction at the end of the TMA pulse, 1 − uS·thS, equals bS/DS. -/
theorem unmodified_fraction_at_end_of_tma_pulse (xs ys uS vS DS bS aS thS : ℝ) (hxs : 0 < xs) (hys : 0 < ys) (hne : DS ≠ 0)
    (euS : uS = exp (-ys)) (evS : vS = exp (-xs)) (eDS : DS = 1 - uS * vS)
    (ebS : bS = 1 - exp (-ys)) (eaS : aS = 1 - exp (-xs)) (ethS : thS = aS / DS) :
    1 - uS * thS = bS / DS := by
  subst ethS eaS ebS eDS evS euS
  field_simp
  ring

/-- The difference between 1 + uS·vS and uS + vS equals aS·bS, the product of the converted and cleared fractions. -/
theorem product_of_converted_and_cleared_fractions_as_difference (xs ys aS bS uS vS : ℝ) (hxs : 0 < xs) (hys : 0 < ys) (eaS : aS = 1 - exp (-xs))
    (ebS : bS = 1 - exp (-ys)) (euS : uS = exp (-ys)) (evS : vS = exp (-xs)) :
    1 + uS * vS - (uS + vS) = aS * bS := by
  subst evS euS ebS eaS
  ring

/-- At fixed TMA exposure ys, the derivative of the etch per cycle without overlap with respect to the HF exposure xs is K0S = vS·bS²/DS². -/
theorem derivative_of_etch_per_cycle_in_hf_exposure (xs ys uS vS DS bS K0S : ℝ) (hxs : 0 < xs) (hys : 0 < ys) (hne : DS ^ 2 ≠ 0)
    (hne1 : 1 - exp (-ys) * exp (-xs) ≠ 0) (euS : uS = exp (-ys)) (evS : vS = exp (-xs))
    (eDS : DS = 1 - uS * vS) (ebS : bS = 1 - exp (-ys)) (eK0S : K0S = vS * bS ^ 2 / DS ^ 2) :
    deriv (fun xs ↦ (1 - exp (-xs)) * (1 - exp (-ys)) / (1 - exp (-ys) * exp (-xs))) xs = K0S := by
  subst eK0S ebS eDS evS euS
  have hder : HasDerivAt (fun xs ↦ (1 - exp (-xs)) * (1 - exp (-ys)) / (1 - exp (-ys) * exp (-xs))) _ xs :=
    (((hasDerivAt_id' _).fun_neg.exp.const_sub 1).mul_const (1 - exp (-ys))).fun_div (((hasDerivAt_id' _).fun_neg.exp.const_mul (exp (-ys))).const_sub 1) hne1
  rw [hder.deriv]
  ring

end EtchPerCycleInTheAtomic
